import Mathlib

/-!
# Germanium film on a silicon wafer: thermal expansion and wafer strain at the interface

A germanium film bonded to a silicon wafer is cooled with its dislocations frozen, so unequal thermal contraction strains it. A linear expansion coefficient is d ln a/dT, where a is the stress-free lattice parameter and T the temperature. Here a is modelled as A0·exp(pT + qT²/2) for germanium and B0·exp(rT + sT²/2) for silicon, with constants p, q, r, s and prefactors A0, B0.

The wafer, of thickness hw and biaxial modulus Mw, is a free, linearly elastic plate with small deflections; tension is positive. The much thinner film carries a force per unit width fw at height z = hw/2 above the wafer's midplane. The wafer's in-plane elastic strain is e₀ + κz. Force and moment balance, taken as premises, give the midplane strain e₀ = −fw/(Mw·hw) and the curvature κ = −6·fw/(Mw·hw²). All variables in the theorems are positive.
-/

open Real

namespace GermaniumFilmOnASiliconWafer

/-- For the germanium lattice parameter A0·exp(pT + qT²/2), the linear expansion coefficient d ln a/dT equals p + qT. -/
theorem germanium_expansion_coefficient_linear_in_temperature (T p q A0 : ℝ) (hT : 0 < T) (hp : 0 < p) (hq : 0 < q) (hA0 : 0 < A0) :
    deriv (fun T ↦ log (A0 * exp (p * T + q * T ^ 2 / 2))) T = p + q * T := by
  have hder : HasDerivAt (fun T ↦ log (A0 * exp (p * T + q * T ^ 2 / 2))) _ T :=
    ((((hasDerivAt_id' _).const_mul p).fun_add ((((hasDerivAt_id' _).fun_pow 2).const_mul q).div_const 2)).exp.const_mul A0).log (by positivity)
  rw [hder.deriv]
  field_simp
  ring

/-- For the silicon lattice parameter B0·exp(rT + sT²/2), the linear expansion coefficient d ln a/dT equals r + sT. -/
theorem silicon_expansion_coefficient_linear_in_temperature (T r s B0 : ℝ) (hT : 0 < T) (hr : 0 < r) (hs : 0 < s) (hB0 : 0 < B0) :
    deriv (fun T ↦ log (B0 * exp (r * T + s * T ^ 2 / 2))) T = r + s * T := by
  have hder : HasDerivAt (fun T ↦ log (B0 * exp (r * T + s * T ^ 2 / 2))) _ T :=
    ((((hasDerivAt_id' _).const_mul r).fun_add ((((hasDerivAt_id' _).fun_pow 2).const_mul s).div_const 2)).exp.const_mul B0).log (by positivity)
  rw [hder.deriv]
  field_simp
  ring

/-- The wafer's midplane strain −fw/(Mw·hw) and its bending strain κ·hw/2 at the interface, with κ = −6·fw/(Mw·hw²), add up to −4·fw/(Mw·hw). -/
theorem wafer_strain_at_interface (hw Mw fw : ℝ) (hhw : 0 < hw) (hMw : 0 < Mw) (hfw : 0 < fw) :
    (-fw) / (Mw * hw) - 6 * fw * (hw / 2) / (Mw * hw ^ 2) = (-4) * fw / (Mw * hw) := by
  field_simp
  ring

end GermaniumFilmOnASiliconWafer
